import Mathlib

/-!
# Two-site Holstein model: relating hopping and coupling to perturbative energy shifts

One electron hops between two sites with amplitude J at zero temperature (ħ = 1), coupling with strength g to a phonon of frequency w on each site. Here lam = g/√2 is the coupling to the symmetric and antisymmetric phonon modes, and r = Δ/w, where Δ = 2J is the bonding–antibonding splitting; w, r and lam are positive. Write u = w + Δ = w(1 + r).

These perturbative results are taken as premises: the second-order ground-state energy shift e2sym = −lam²(1/w + 1/u), the fourth-order shift e4sym = −lam⁴Δ/(w·u³), and the second-order term of −ln Z, ssym = lam²(1/w² + 1/u²), where Z is the ground state's weight in the bonding-orbital Green's function.

The dimensionless functions are rhof = r/((1 + r)(2 + r)²) and sf = (1 + (1 + r)²)/((1 + r)(2 + r)). The theorems are algebraic steps in recovering J and g.
-/

open Real

namespace TwoSiteHolsteinModelRelatingHopping

/-- The ratio −w·e4sym/e2sym², formed from the fourth- and second-order energy shifts, equals r/((1 + r)(2 + r)²), which does not contain the coupling. -/
theorem coupling_cancels_from_shift_ratio (w r lam e2sym e4sym rhof : ℝ) (hw : 0 < w) (hr : 0 < r) (hlam : 0 < lam)
    (hne : e2sym ^ 2 ≠ 0) (ee2sym : e2sym = (-lam ^ 2) * (1 / w + 1 / (w * (1 + r))))
    (ee4sym : e4sym = (-lam ^ 4) * r * w / (w * (w * (1 + r)) ^ 3))
    (erhof : rhof = r / ((1 + r) * (2 + r) ^ 2)) :
    (-w) * e4sym / e2sym ^ 2 = rhof := by
  subst erhof ee4sym ee2sym
  field_simp
  ring

/-- The squared coupling g² = 2·lam² equals −2·e2sym·w·(1 + r)/(2 + r), an expression in the second-order shift, the phonon frequency and the ratio r. -/
theorem coupling_squared_from_second_order_shift (w r lam e2sym : ℝ) (hw : 0 < w) (hr : 0 < r) (hlam : 0 < lam)
    (ee2sym : e2sym = (-lam ^ 2) * (1 / w + 1 / (w * (1 + r)))) :
    (-2) * e2sym * w * (1 + r) / (2 + r) = 2 * lam ^ 2 := by
  subst ee2sym
  field_simp
  ring

/-- The second-order term of −ln Z equals −e2sym/w times the factor sf = (1 + (1 + r)²)/((1 + r)(2 + r)). -/
theorem neg_log_weight_from_second_order_shift (w r lam e2sym sf ssym : ℝ) (hw : 0 < w) (hr : 0 < r) (hlam : 0 < lam)
    (ee2sym : e2sym = (-lam ^ 2) * (1 / w + 1 / (w * (1 + r))))
    (esf : sf = (1 + (1 + r) ^ 2) / ((1 + r) * (2 + r)))
    (essym : ssym = lam ^ 2 * (1 / w ^ 2 + 1 / (w * (1 + r)) ^ 2)) :
    (-e2sym) / w * sf = ssym := by
  subst essym esf ee2sym
  field_simp
  ring

end TwoSiteHolsteinModelRelatingHopping
